import Mathlib

/-!
# Strain of a film-coated wafer when free and when held flat

A thin uniform film bows a linearly elastic substrate; a frictionless chuck then holds it flat. The substrate has thickness hs and biaxial modulus Y. The film has thickness t, biaxial modulus Yf and force per unit length Nf, here positive (tensile). With z measured from the mid-plane and the film at z = +hs/2, the free substrate has in-plane strain e0 − kf·z. Here e0 is the mid-plane strain, relative to the unstressed substrate, and kf is the free wafer's curvature, positive when the film face is concave. Force and moment balance in small-deflection plate theory give e0 = −Nf/(Y·hs) and kf = 6·Nf/(Y·hs²); the theorems take these as hypotheses. The chuck exerts no in-plane force, so in the thin-film limit flattening leaves Nf and e0 unchanged and changes the strain of the film face by +kf·hs/2.
-/

open Real

namespace StrainOfAFilmCoatedWafer

/-- Straining the film by kf·hs/2 changes its force per unit length by Yf·t·kf·hs/2. Relative to Nf, this change equals 3·Yf·t/(Y·hs). -/
theorem relative_film_force_change_on_flattening (Y hs Nf Yf t kf : ℝ) (hY : 0 < Y) (hhs : 0 < hs) (hNf : 0 < Nf) (hYf : 0 < Yf)
    (ht : 0 < t) (ekf : kf = 6 * Nf / (Y * hs ^ 2)) :
    Yf * t * kf * hs / 2 / Nf = 3 * Yf * t / (Y * hs) := by
  subst ekf
  field_simp
  ring

/-- The mid-plane strain of the substrate equals −kf·hs/6, minus one sixth of the free curvature times the substrate thickness. -/
theorem midplane_strain_one_sixth_law (Y hs Nf e0 kf : ℝ) (hY : 0 < Y) (hhs : 0 < hs) (hNf : 0 < Nf)
    (ee0 : e0 = (-Nf) / (Y * hs)) (ekf : kf = 6 * Nf / (Y * hs ^ 2)) :
    e0 = (-kf) * hs / 6 := by
  subst ekf ee0
  field_simp

/-- In the free wafer, the substrate strain at the film face, the mid-plane strain plus the bending strain −kf·hs/2, equals −2·kf·hs/3. -/
theorem film_face_strain_of_free_wafer (Y hs Nf e0 kf : ℝ) (hY : 0 < Y) (hhs : 0 < hs) (hNf : 0 < Nf)
    (ee0 : e0 = (-Nf) / (Y * hs)) (ekf : kf = 6 * Nf / (Y * hs ^ 2)) :
    e0 - kf * hs / 2 = (-2) * kf * hs / 3 := by
  subst ekf ee0
  field_simp
  ring

/-- Adding the change on flattening, +kf·hs/2, to the strain of the film face in the free wafer gives −kf·hs/6. -/
theorem film_face_strain_after_flattening (Y hs Nf e0 kf : ℝ) (hY : 0 < Y) (hhs : 0 < hs) (hNf : 0 < Nf)
    (ee0 : e0 = (-Nf) / (Y * hs)) (ekf : kf = 6 * Nf / (Y * hs ^ 2)) :
    e0 - kf * hs / 2 + kf * hs / 2 = (-kf) * hs / 6 := by
  subst ekf ee0
  field_simp
  ring

/-- In the free wafer, the substrate strain at the back face, the mid-plane strain plus the bending strain +kf·hs/2, equals +kf·hs/3. -/
theorem back_face_strain_of_free_wafer (Y hs Nf e0 kf : ℝ) (hY : 0 < Y) (hhs : 0 < hs) (hNf : 0 < Nf)
    (ee0 : e0 = (-Nf) / (Y * hs)) (ekf : kf = 6 * Nf / (Y * hs ^ 2)) :
    e0 + kf * hs / 2 = kf * hs / 3 := by
  subst ekf ee0
  field_simp
  ring

end StrainOfAFilmCoatedWafer
